import Mathlib

/-!
# Space-charge-limited ion drift in the plasma anodisation of silicon

Negative oxygen ions, supplied without limit by a plasma, drift steadily through a planar oxide on silicon. They are its only net charge; diffusion is neglected. Position x runs from the outer surface (0) to the silicon (L, the oxide thickness). U is the voltage across the oxide, ep its absolute permittivity, m the ion mobility, z the magnitude of the ion charge and w the oxide volume formed per ion; these, x and L are positive.

The following expressions are taken as given. Fs = 3U√x/(2(√L)³) is the potential gradient, minus the electric field along x. The ion number density is ns = 3·ep·U/(4z(√L)³√x). Js = 9·ep·m·U²/(8L³) is the Mott–Gurney current density (magnitude). The slow-growth parameter bs = 3·w·ep·U/(2zL²) is the oxide thickness that the ions in transit could form, divided by L.
-/

open Real

namespace SpaceChargeLimitedIonDriftIn

/-- For the square-root profile Fs, the drift current density ep·m·Fs·dFs/dx equals the Mott–Gurney value Js at every x > 0. -/
theorem field_profile_carries_mott_gurney_current (x L ep m U Fs Js : ℝ) (hx : 0 < x) (hL : 0 < L) (hep : 0 < ep) (hm : 0 < m) (hU : 0 < U)
    (eFs : Fs = 3 * U * √x / (2 * (√L) ^ 3)) (eJs : Js = 9 * ep * m * U ^ 2 / (8 * L ^ 3)) :
    ep * m * Fs * deriv (fun x ↦ 3 * U * √x / (2 * (√L) ^ 3)) x = Js := by
  subst eJs eFs
  have hder : HasDerivAt (fun x ↦ 3 * U * √x / (2 * (√L) ^ 3)) _ x :=
    (((hasDerivAt_id' _).sqrt (by positivity)).const_mul (3 * U)).div_const (2 * (√L) ^ 3)
  rw [hder.deriv]
  grind

/-- The potential gradient Fs and the ion density ns satisfy Gauss's law, ep·dFs/dx = z·ns, at every x > 0. -/
theorem field_and_density_profiles_satisfy_gauss_law (x L ep U z ns : ℝ) (hx : 0 < x) (hL : 0 < L) (hep : 0 < ep) (hU : 0 < U) (hz : 0 < z)
    (ens : ns = 3 * ep * U / (4 * z * (√L) ^ 3 * √x)) :
    ep * deriv (fun x ↦ 3 * U * √x / (2 * (√L) ^ 3)) x = z * ns := by
  subst ens
  have hder : HasDerivAt (fun x ↦ 3 * U * √x / (2 * (√L) ^ 3)) _ x :=
    (((hasDerivAt_id' _).sqrt (by positivity)).const_mul (3 * U)).div_const (2 * (√L) ^ 3)
  rw [hder.deriv]
  field_simp
  ring

/-- The oxide volume per ion w times the ion density at the silicon interface, x = L, equals half the slow-growth parameter bs. -/
theorem volume_per_ion_times_interface_density_eq_half_slow_growth_parameter (L ep U z w bs : ℝ) (hL : 0 < L) (hep : 0 < ep) (hU : 0 < U) (hz : 0 < z) (hw : 0 < w)
    (ebs : bs = 3 * w * ep * U / (2 * z * L ^ 2)) :
    w * (3 * ep * U / (4 * z * (√L) ^ 3 * √L)) = bs / 2 := by
  subst ebs
  grind

end SpaceChargeLimitedIonDriftIn
